import Mathlib

/-!
# Hot holes in a uniform field with phonon emission

Holes in a parabolic, isotropic valence band are driven by a uniform field and scatter only by emitting phonons of one energy, which randomises their direction. Their distribution is stationary, independent of position and approximated by f₀ + f₁ cos θ, where f₀ and f₁ depend only on energy and θ is the angle between velocity and force.

The force on a hole is fo, its mean free path el, its effective mass ms and its kinetic energy W. The velocity components are vx, vy and vz, with vz along the force, and v is the speed. T is the effective temperature as an energy (Boltzmann constant included), and ep is the phonon energy. The density of states times v is proportional to W; hole fluxes along the energy axis are written up to a common constant factor.
-/

open Real

namespace HotHolesInAUniformField

/-- For a Maxwellian f₀ with effective temperature T, the field term of the Boltzmann equation equals the scattering-out term −(v/el) f₁ cos θ with f₁ = (fo·el/T) f₀. -/
theorem field_term_eq_scattering_loss_of_maxwellian (fo el T ms vx vy vz : ℝ) (hfo : 0 < fo) (hel : 0 < el) (hT : 0 < T) (hms : 0 < ms)
    (hvx : 0 < vx) (hvy : 0 < vy) (hvz : 0 < vz) :
    fo / ms * deriv (fun vz ↦ exp ((-ms) * (vx ^ 2 + vy ^ 2 + vz ^ 2) / (2 * T))) vz = (-(fo * el / T)) * exp ((-ms) * (vx ^ 2 + vy ^ 2 + vz ^ 2) / (2 * T)) * vz / el := by
  have hder : HasDerivAt (fun vz ↦ exp ((-ms) * (vx ^ 2 + vy ^ 2 + vz ^ 2) / (2 * T))) _ vz :=
    (((((hasDerivAt_id' _).fun_pow 2).const_add (vx ^ 2 + vy ^ 2)).const_mul (-ms)).div_const (2 * T)).exp
  rw [hder.deriv]
  field_simp
  ring

/-- For f₀ = exp(−3 ep W/(fo·el)²), the upward flux of holes through energy W due to the field equals the downward flux of holes due to phonon emission, the latter taken to leading order in ep. -/
theorem hole_fluxes_balance_for_exponential_distribution (fo el W ep : ℝ) (hfo : 0 < fo) (hel : 0 < el) (hW : 0 < W) (hep : 0 < ep) :
    (-(fo * el) ^ 2) / 3 * W * deriv (fun W ↦ exp ((-W) * 3 * ep / (fo * el) ^ 2)) W = ep * W * exp ((-W) * 3 * ep / (fo * el) ^ 2) := by
  have hder : HasDerivAt (fun W ↦ exp ((-W) * 3 * ep / (fo * el) ^ 2)) _ W :=
    ((((hasDerivAt_id' _).fun_neg.mul_const 3).mul_const ep).div_const ((fo * el) ^ 2)).exp
  rw [hder.deriv]
  field_simp

end HotHolesInAUniformField
